import Mathlib

/-!
# Mean energy of a tunnelling electron heated in a gate oxide

An electron starts at the cathode at an energy p = Φ below the conduction edge of a gate oxide of thickness D. A uniform field F exerts the force g = qF, with q the elementary charge. The electron tunnels elastically and meets the conduction edge at the distance p/g from the cathode. Here x is the heated path, measured from this tunnel exit, and Wx is the mean energy W above the local conduction edge after that path. The premise is the balance dW/dx = g − W/ell with W = 0 at the exit, where ell is the constant heating length. The theorems concern the profile W = g·ell·(1 − exp(−x/ell)). At the anode x = D − p/g, assumed positive. With the inverse force y = 1/g, the anode energy divided by g is ell·(1 − exp(−D/ell + p·y/ell)); y = 0 is the strong-field limit.
-/

open Real

namespace MeanEnergyOfATunnellingElectron

/-- For a positive heated path x, the profile W = g·ell·(1 − exp(−x/ell)) satisfies dW/dx = g − W/ell, the gain from the field minus the loss to the lattice per unit length. -/
theorem heating_profile_satisfies_energy_balance (x ell g Wx : ℝ) (hx : 0 < x) (hell : 0 < ell) (hg : 0 < g)
    (eWx : Wx = g * ell * (1 - exp ((-x) / ell))) :
    deriv (fun x ↦ g * ell * (1 - exp ((-x) / ell))) x = g - Wx / ell := by
  subst eWx
  have hder : HasDerivAt (fun x ↦ g * ell * (1 - exp ((-x) / ell))) _ x :=
    (((hasDerivAt_id' _).fun_neg.div_const ell).exp.const_sub 1).const_mul (g * ell)
  rw [hder.deriv]
  field_simp
  ring

/-- The energy profile is zero at the tunnel exit, x = 0. -/
theorem heating_profile_vanishes_at_tunnel_exit (ell g : ℝ) (hell : 0 < ell) (hg : 0 < g) :
    g * ell * (1 - exp ((-0) / ell)) = 0 := by
  norm_num

/-- At fixed thickness, barrier and heating length, the anode energy divided by the force g has the derivative −p·exp(−D/ell) with respect to y = 1/g at y = 0. -/
theorem anode_energy_per_force_slope_at_zero_inverse_force (ell p D : ℝ) (hell : 0 < ell) (hp : 0 < p) (hD : 0 < D) :
    deriv (fun y ↦ ell * (1 - exp ((-D) / ell + p * y / ell))) 0 = (-p) * exp ((-D) / ell) := by
  have hder : HasDerivAt (fun y ↦ ell * (1 - exp ((-D) / ell + p * y / ell))) _ 0 :=
    (((((hasDerivAt_id' _).const_mul p).div_const ell).const_add ((-D) / ell)).exp.const_sub 1).const_mul ell
  rw [hder.deriv]
  field_simp
  ring

end MeanEnergyOfATunnellingElectron
